import Mathlib

/-!
# Oxide detrapping current and the share of image charge at the gate

After a bias step at t = 0, oxide traps release electrons to the channel with time constant τ = τ₀·exp(2κx), where x is depth from the channel and κ the tunnelling decay constant. With a = t/τ₀ and y = 2κx, the fraction awaiting release is exp(−t/τ) = exp(−a·exp(−y)).

Channel and gate are equipotentials that share an emptied trap sheet's image charge in proportion to its capacitances to them. Each capacitance per area is ε/distance, and the permittivity ε cancels. In the first theorem L is the sheet-to-gate distance; elsewhere L is the full oxide thickness.

A channel-side series capacitance Cₛ per area adds the equivalent thickness d = ε/Cₛ. Without it, the gate fraction (gate-terminal current over electron current into the channel) is p; with it, the fraction is (d + L·p)/(d + L).
-/

open Real

namespace OxideDetrappingCurrentAndTheShare

/-- For a trap sheet at distance x from the channel and distance L from the gate, the capacitance to the gate is the fraction x/(x + L) of the sum of its two capacitances. -/
theorem gate_share_of_trap_sheet (x L : ℝ) (hx : 0 < x) (hL : 0 < L) :
    1 / L / (1 / x + 1 / L) = x / (x + L) := by
  field_simp
  ring

/-- The derivative of the unreleased fraction exp(−a·exp(−y)) with respect to the scaled depth y is a·exp(−y) times that fraction, that is, (t/τ)·exp(−t/τ). -/
theorem depth_derivative_of_unreleased_fraction (a y : ℝ) (ha : 0 < a) (hy : 0 < y) :
    deriv (fun y ↦ exp ((-a) * exp (-y))) y = a * exp (-y) * exp ((-a) * exp (-y)) := by
  have hder : HasDerivAt (fun y ↦ exp ((-a) * exp (-y))) _ y :=
    ((hasDerivAt_id' _).fun_neg.exp.const_mul (-a)).exp
  rw [hder.deriv]
  ring

/-- For a trap sheet at depth x in an oxide of thickness L, with an equivalent series thickness d on the channel side, the capacitance to the gate is the fraction (x + d)/(L + d) of the sum of its two capacitances. -/
theorem gate_share_with_series_capacitance (x L d : ℝ) (hx : 0 < x) (hL : 0 < L) (hd : 0 < d) (hne : 1 / (x + d) + 1 / (L - x) ≠ 0)
    (hne1 : L - x ≠ 0) :
    1 / (L - x) / (1 / (x + d) + 1 / (L - x)) = (x + d) / (L + d) := by
  grind

/-- At fixed oxide thickness L and fixed p, the derivative of the gate fraction (d + L·p)/(d + L) with respect to the equivalent series thickness d equals (1 − p)/L at d = 0. -/
theorem gate_fraction_slope_at_zero_series_thickness (L p : ℝ) (hL : 0 < L) (hp : 0 < p) (hne : 0 + L ≠ 0) :
    deriv (fun d ↦ (d + L * p) / (d + L)) 0 = (1 - p) / L := by
  have hder : HasDerivAt (fun d ↦ (d + L * p) / (d + L)) _ 0 :=
    ((hasDerivAt_id' _).add_const (L * p)).fun_div ((hasDerivAt_id' _).add_const L) (by positivity)
  rw [hder.deriv]
  field_simp
  ring

end OxideDetrappingCurrentAndTheShare
